import Mathlib

/-!
# Charging a memory cell through a saturated access transistor

An n-channel transistor charges the storage node of a memory cell, whose constant capacitance is c1. The transistor is saturated, carries only drift current at constant mobility, and has a threshold that rises linearly with source voltage, with slope m − 1. Here m is the body-effect factor and b the gain factor (mobility × oxide capacitance per area × channel width / channel length).

The node voltage approaches the ceiling w, at which the mobile channel charge vanishes. The deficit is w minus the node voltage: u0 at the start of the write and uf at time tt after it. The saturation current is m·b/2 times the square of the deficit. For two writes with the same rate constant kk = m·b/(2·c1), the initial deficits are p and q.
-/

open Real

namespace ChargingAMemoryCellThroughA

/-- For the node voltage w − u0/(1 + m·b·u0·tt/(2·c1)), the capacitance times the rate of change of the voltage equals the saturation current at the deficit uf of that moment. -/
theorem charging_current_eq_saturation_current (m b c1 w u0 tt uf : ℝ) (hm : 0 < m) (hb : 0 < b) (hc1 : 0 < c1) (hw : 0 < w)
    (hu0 : 0 < u0) (htt : 0 < tt) (euf : uf = u0 / (1 + m * b * u0 * tt / (2 * c1))) :
    c1 * deriv (fun tt ↦ w - u0 / (1 + m * b * u0 * tt / (2 * c1))) tt = m * b / 2 * uf ^ 2 := by
  subst euf
  have hder : HasDerivAt (fun tt ↦ w - u0 / (1 + m * b * u0 * tt / (2 * c1))) _ tt :=
    ((hasDerivAt_const _ u0).fun_div ((((hasDerivAt_id' _).const_mul (m * b * u0)).div_const (2 * c1)).const_add 1) (by positivity)).const_sub w
  rw [hder.deriv]
  field_simp
  ring

/-- At time zero, the formula for the deficit gives the initial deficit u0. -/
theorem deficit_at_time_zero (m b c1 u0 : ℝ) (hm : 0 < m) (hb : 0 < b) (hc1 : 0 < c1) (hu0 : 0 < u0)
    (hne : 1 + m * b * u0 * 0 / (2 * c1) ≠ 0) :
    u0 / (1 + m * b * u0 * 0 / (2 * c1)) = u0 := by
  ring

/-- The difference between the deficits of two writes at time tt is their initial difference p − q divided by the product of the factors 1 + kk·p·tt and 1 + kk·q·tt. -/
theorem difference_of_two_deficits (tt p q kk : ℝ) (htt : 0 < tt) (hp : 0 < p) (hq : 0 < q) (hkk : 0 < kk) :
    p / (1 + kk * p * tt) - q / (1 + kk * q * tt) = (p - q) / ((1 + kk * p * tt) * (1 + kk * q * tt)) := by
  field_simp
  ring

end ChargingAMemoryCellThroughA
